import Mathlib

/-!
# Casimir energy of a small sphere above a plasma mirror

A sphere (radius a1, centre at height dd ≫ a1) faces a lossless plasma mirror (penetration depth δ; eta = δ/dd) in vacuum at zero temperature. At imaginary frequency icκ, vacuum waves decay vertically with constant q; t = κ/q, u = qδ, w = √(1+u²). The reflection coefficients are r_s = (u−w)/(u+w) and r_p = (1+t²u²−t²uw)/(1+t²u²+t²uw). In the dipole Casimir energy, the electric and magnetic polarizabilities α_E, α_M carry weights B_E = (2−t²)r_p−t²r_s and B_M = (2−t²)r_s−t²r_p.

For frequency-independent polarizabilities, the energy is proportional to α_E(1−8·eta/5)−α_M(1−56·eta/15), to first order in eta. A perfectly conducting sphere has static polarizabilities α_E = a1³, α_M = −a1³/2.

A nonmagnetic dielectric sphere of constant relative permittivity e1 has, to lowest order in κ·a1, α_E = a1³(e1−1)/(e1+2) and the frequency-dependent α_M = −(e1−1)κ²a1⁵/30. Averaging with the perfect-mirror energy integral's weight gives ⟨κ²⟩ = 5/(3dd²).
-/

open Real

namespace CasimirEnergyOfASmallSphere

/-- With the reflection coefficients evaluated at u = 0, the perfect mirror, the electric weight B_E equals 2 for every t > 0. -/
theorem electric_weight_at_perfect_mirror_eq_two (t : ℝ) (ht : 0 < t) (hne : 1 + t ^ 2 * 0 ^ 2 + t ^ 2 * 0 * √(1 + 0 ^ 2) ≠ 0)
    (hne1 : 0 + √(1 + 0 ^ 2) ≠ 0) :
    (2 - t ^ 2) * ((1 + t ^ 2 * 0 ^ 2 - t ^ 2 * 0 * √(1 + 0 ^ 2)) / (1 + t ^ 2 * 0 ^ 2 + t ^ 2 * 0 * √(1 + 0 ^ 2))) - t ^ 2 * ((0 - √(1 + 0 ^ 2)) / (0 + √(1 + 0 ^ 2))) = 2 := by
  ring

/-- With the reflection coefficients evaluated at u = 0, the perfect mirror, the magnetic weight B_M equals −2 for every t > 0. -/
theorem magnetic_weight_at_perfect_mirror_eq_neg_two (t : ℝ) (ht : 0 < t) (hne : 0 + √(1 + 0 ^ 2) ≠ 0)
    (hne1 : 1 + t ^ 2 * 0 ^ 2 + t ^ 2 * 0 * √(1 + 0 ^ 2) ≠ 0) :
    (2 - t ^ 2) * ((0 - √(1 + 0 ^ 2)) / (0 + √(1 + 0 ^ 2))) - t ^ 2 * ((1 + t ^ 2 * 0 ^ 2 - t ^ 2 * 0 * √(1 + 0 ^ 2)) / (1 + t ^ 2 * 0 ^ 2 + t ^ 2 * 0 * √(1 + 0 ^ 2))) = -2 := by
  ring

/-- For a perfectly conducting sphere with its static polarizabilities, the first-order electric factor 1 − 8·eta/5 plus half the magnetic factor 1 − 56·eta/15, divided by the perfect-mirror value 3/2 of this sum, equals 1 − 104·eta/45. -/
theorem conducting_sphere_first_order_energy_factor (eta : ℝ) (heta : 0 < eta) :
    (1 - 8 * eta / 5 + (1 - 56 * eta / 15) / 2) / (3 / 2) = 1 - 104 * eta / 45 := by
  ring

/-- For the dielectric sphere with α_E ≠ 0, replacing κ² in α_M by its perfect-mirror average 5/(3dd²) gives the ratio −⟨α_M⟩/α_E = (e1 + 2)·a1²/(18·dd²). -/
theorem dielectric_sphere_magnetic_to_electric_ratio (dd a1 e1 : ℝ) (hdd : 0 < dd) (ha1 : 0 < a1) (he1 : 0 < e1)
    (hne : a1 ^ 3 * (e1 - 1) / (e1 + 2) ≠ 0) :
    (e1 - 1) * a1 ^ 5 / 30 * (5 / (3 * dd ^ 2)) / (a1 ^ 3 * (e1 - 1) / (e1 + 2)) = (e1 + 2) * a1 ^ 2 / (18 * dd ^ 2) := by
  grind

end CasimirEnergyOfASmallSphere
